import Mathlib

/-!
# Square-root growth of the carbon-vacancy-free layer in silicon carbide

Carbon interstitials diffuse from an implanted layer into silicon carbide and annihilate immobile carbon vacancies one for one. Here t is the annealing time, D the constant interstitial diffusivity, Cs the interstitial density maintained at the boundary, NV the initial uniform vacancy density, and k the annihilation coefficient (rate k·C·V per volume at local interstitial and vacancy densities C and V). All five are positive.

Two results of this model for Cs/NV → 0 are taken as given. For instant annihilation, the interstitial profile is linear across the vacancy-free layer of depth X, so the front obeys NV·dX/dt = D·Cs/X. For finite k, the effective depth Xeff (vacancies removed per unit area, divided by NV) satisfies Xeff² = 2ℓ²(s − 1 + exp(−s)), with ℓ² = D/(k·NV) and s = k·Cs·t. The square-root law is X₀ = √(2·D·Cs·t/NV).
-/

open Real

namespace SquareRootGrowthOfTheCarbon

/-- The depth X₀ = √(2·D·Cs·t/NV) satisfies the front balance NV·dX₀/dt = D·Cs/X₀ for t > 0: the rate at which the front sweeps over vacancies per unit area equals the interstitial flux of the linear profile. -/
theorem sqrt_law_satisfies_front_balance (t D Cs NV : ℝ) (ht : 0 < t) (hD : 0 < D) (hCs : 0 < Cs) (hNV : 0 < NV) :
    NV * deriv (fun t ↦ √(2 * D * Cs * t / NV)) t = D * Cs / √(2 * D * Cs * t / NV) := by
  have hder : HasDerivAt (fun t ↦ √(2 * D * Cs * t / NV)) _ t :=
    (((hasDerivAt_id' _).const_mul (2 * D * Cs)).div_const NV).sqrt (by positivity)
  rw [hder.deriv]
  field_simp

/-- The expression 2ℓ²(s − 1 + exp(−s)) for the squared effective depth at finite annihilation rate equals X₀² = 2·D·Cs·t/NV times the factor 1 − (1 − exp(−s))/s, where ℓ² = D/(k·NV) and s = k·Cs·t. -/
theorem effective_depth_sq_eq_sqrt_law_sq_mul_rate_factor (t D Cs NV k : ℝ) (ht : 0 < t) (hD : 0 < D) (hCs : 0 < Cs) (hNV : 0 < NV) (hk : 0 < k) :
    D / (k * NV) * 2 * (k * Cs * t - 1 + exp ((-k) * Cs * t)) = 2 * D * Cs * t / NV * (1 - (1 - exp ((-k) * Cs * t)) / (k * Cs * t)) := by
  field_simp
  ring

end SquareRootGrowthOfTheCarbon
